import Mathlib

/-!
# Uniform electron gas: ring-sum factors, dilute kernel coefficient, screening and high-frequency response

Consider a uniform, spin-unpolarised electron gas at zero temperature on a neutralising background, in Hartree atomic units. Here k is the Fermi wave number, q a wave number, r the Wigner–Seitz radius, x=q/(2k), n=k³/(3π²) the density, N(0)=k/π² the Fermi-level density of states, k_TF²=4k/π, α=(4/(9π))^(1/3) and λ=αr/π. The symbol w means α in the sphere model, λ in the dielectric function and the frequency in the Lindhard response.

For k_TF≪q≪k, the ring correlation energy per electron integrates −y²/2 over d³q dν/((2π)⁴n), with y=(k_TF²/q²)R(u), R(u)=1−u·arctan(1/u) and imaginary frequency ν=uqk.

K is the free compressibility divided by the interacting one. The static exchange-correlation kernel f_xc tends to −4πγ/k² as q→0, where γ=(1−K)/(4λ). The dilute sphere model assumes independent neutral spheres, each holding one oscillating electron.

With χ and χ₀ the interacting and free static responses, the stiffness is S=−N(0)/χ=λ/x²+p, where p=N(0)(f_xc−1/χ₀).
-/

open Real

namespace UniformElectronGasRingSumFactors

/-- The combination k·k_TF⁴/(8π³n), which multiplies −ln(k/k_TF)·∫₀^∞R(u)² du in the ring correlation energy, equals 6/π³ at every density. -/
theorem fermi_times_thomas_fermi_fourth_over_density_is_constant (k : ℝ) (hk : 0 < k) :
    k * (4 * k / π) ^ 2 / (8 * π ^ 3 * k ^ 3 / (3 * π ^ 2)) = 6 / π ^ 3 := by
  field_simp
  ring

/-- With w = α, inserting the sphere-model compressibility ratio K = −(6/5)α²r + (27/8)α²√r into γ = (1−K)/(4λ) gives γ = 3πα/10 − 27πα/(32√r) + π/(4αr). -/
theorem sphere_model_kernel_coefficient (r w : ℝ) (hr : 0 < r) (hw : 0 < w) :
    (1 + 6 / 5 * w ^ 2 * r - 27 / 8 * w ^ 2 * √r) / (4 * w * r / π) = 3 * π * w / 10 - 27 * π * w / (32 * √r) + π / (4 * w * r) := by
  grind

/-- With w = λ and stiffness S = λ/x² + p for p > 0, a nonzero inverse static dielectric function 1/ε = 1 − (λ/x²)/S gives ε = S/p. -/
theorem static_dielectric_function_from_stiffness (x w p : ℝ) (hx : 0 < x) (hw : 0 < w) (hp : 0 < p)
    (hne : 1 - w / x ^ 2 / (w / x ^ 2 + p) ≠ 0) :
    1 / (1 - w / x ^ 2 / (w / x ^ 2 + p)) = (w / x ^ 2 + p) / p := by
  field_simp
  ring

/-- With w the frequency ω and s = ω/(qk), the leading large-s term N(0)/(3s²) of the Lindhard response equals nq²/ω². -/
theorem lindhard_high_frequency_term_in_terms_of_density (k w q : ℝ) (hk : 0 < k) (hw : 0 < w) (hq : 0 < q) :
    k / π ^ 2 / (3 * (w / (q * k)) ^ 2) = k ^ 3 / (3 * π ^ 2) * q ^ 2 / w ^ 2 := by
  field_simp

end UniformElectronGasRingSumFactors
